import Mathlib

/-!
# Initial decay rates of the coherence of a cat state in a damped mode

A field mode holds a superposition of two coherent states with amplitudes β₁ and β₂, whose squared separation is DD = |β₁ − β₂|². The mode is damped according to the Lindblad equation, with energy decay rate k and mean bath occupation nt; t is time. The coherence C(t) is the peak height of the envelope of the Wigner function's interference fringes, divided by its initial value. With η = exp(−k·t) and s = 1 + 2·nt·(1 − η), the Lindblad equation gives

C(t) = exp[−(DD/2)(1 − η/s)]/s,

which at zero temperature is exp[−(DD/2)(1 − η)]. The two diagonal peaks fall as 1/s, so the fringe height relative to them is s·C. These expressions are taken as given, and the theorems compute initial slopes. The decoherence time T_D is defined by 1/T_D = −d(ln C)/dt at t = 0, which equals −dC/dt there because C(0) = 1.
-/

open Real

namespace InitialDecayRatesOfTheCoherence

/-- At zero temperature, the initial decay rate of the coherence, −d(ln C)/dt at t = 0, is k·DD/2. -/
theorem initial_decoherence_rate_at_zero_temperature (k DD : ℝ) (hk : 0 < k) (hDD : 0 < DD) :
    -deriv (fun t ↦ (-(DD / 2)) * (1 - exp ((-k) * t))) 0 = k * DD / 2 := by
  have hder : HasDerivAt (fun t ↦ (-(DD / 2)) * (1 - exp ((-k) * t))) _ 0 :=
    (((hasDerivAt_id' _).const_mul (-k)).exp.const_sub 1).const_mul (-(DD / 2))
  rw [hder.deriv]
  simp
  ring

/-- In a bath of mean occupation nt > 0, the initial decay rate of the coherence, −dC/dt at t = 0, is k·[DD·(1 + 2·nt) + 4·nt]/2. -/
theorem initial_decoherence_rate_in_thermal_bath (k nt DD : ℝ) (hk : 0 < k) (hnt : 0 < nt) (hDD : 0 < DD)
    (hne : 1 + 2 * nt * (1 - exp ((-k) * 0)) ≠ 0) :
    -deriv (fun t ↦ exp ((-(DD / 2)) * (1 - exp ((-k) * t) / (1 + 2 * nt * (1 - exp ((-k) * t))))) / (1 + 2 * nt * (1 - exp ((-k) * t)))) 0 = k * (DD * (1 + 2 * nt) + 4 * nt) / 2 := by
  have hder : HasDerivAt (fun t ↦ exp ((-(DD / 2)) * (1 - exp ((-k) * t) / (1 + 2 * nt * (1 - exp ((-k) * t))))) / (1 + 2 * nt * (1 - exp ((-k) * t)))) _ 0 :=
    (((((hasDerivAt_id' _).const_mul (-k)).exp.fun_div (((((hasDerivAt_id' _).const_mul (-k)).exp.const_sub 1).const_mul (2 * nt)).const_add 1) (by positivity)).const_sub 1).const_mul (-(DD / 2))).exp.fun_div (((((hasDerivAt_id' _).const_mul (-k)).exp.const_sub 1).const_mul (2 * nt)).const_add 1) (by positivity)
  rw [hder.deriv]
  simp
  ring

/-- In a bath of mean occupation nt > 0, the fringe height relative to the diagonal peaks has the initial decay rate −d(s·C)/dt = k·DD·(1 + 2·nt)/2 at t = 0. -/
theorem initial_decay_rate_of_relative_fringe_height (k nt DD : ℝ) (hk : 0 < k) (hnt : 0 < nt) (hDD : 0 < DD)
    (hne : 1 + 2 * nt * (1 - exp ((-k) * 0)) ≠ 0) :
    -deriv (fun t ↦ exp ((-(DD / 2)) * (1 - exp ((-k) * t) / (1 + 2 * nt * (1 - exp ((-k) * t)))))) 0 = k * DD * (1 + 2 * nt) / 2 := by
  have hder : HasDerivAt (fun t ↦ exp ((-(DD / 2)) * (1 - exp ((-k) * t) / (1 + 2 * nt * (1 - exp ((-k) * t)))))) _ 0 :=
    (((((hasDerivAt_id' _).const_mul (-k)).exp.fun_div (((((hasDerivAt_id' _).const_mul (-k)).exp.const_sub 1).const_mul (2 * nt)).const_add 1) (by positivity)).const_sub 1).const_mul (-(DD / 2))).exp
  rw [hder.deriv]
  simp
  ring

end InitialDecayRatesOfTheCoherence
